import Mathlib

/-!
# A dilute solute near the critical point of a van der Waals solvent

A van der Waals solvent (1) and solute (2) have attraction parameters A1, A2, A12, covolumes B1, B2, total number density rr, solute fraction xs, thermal energy th=kT and pressure Px. The solvent has reduced isothermal compressibility chis=rr·kTκ, volume per molecule w and critical point T_c, P_c, ρ_c. Put ta=T/T_c, sg=B2/B1, lg=A12/A1.

At infinite dilution, A=∂P/∂xs at fixed temperature and volume; its critical value A_c is the Krichevskii parameter. Cs=C₁₂ is the volume integral of the solute–solvent direct correlation function c₁₂. The solvent excess around a solute is chis·rr·C₁₂. The model's expressions for A, C₁₂ and chis are taken as given.

At wave number q, the Fourier-transformed total correlation function is ĥ₁₂=ĉ₁₂/(1−rr·ĉ₁₁), assuming ĉ₁₂=Cs−mq·q² and 1−rr·ĉ₁₁=1/chis+ls²q². Here mq is a fixed coefficient, ls a fixed length and xi=ls·√chis the correlation length.
-/

open Real

namespace ADiluteSoluteNearTheCritical

/-- The ratio of the quadratic forms that gives ĥ₁₂(q) equals the Lorentzian (Cs + mq/xi²)/[ls²(q² + 1/xi²)] minus the constant mq/ls². -/
theorem total_correlation_eq_lorentzian_plus_constant (q xi ls Cs mq : ℝ) (hq : 0 < q) (hxi : 0 < xi) (hls : 0 < ls) :
    (Cs - mq * q ^ 2) / (ls ^ 2 / xi ^ 2 + ls ^ 2 * q ^ 2) = (Cs + mq / xi ^ 2) / (ls ^ 2 * (q ^ 2 + 1 / xi ^ 2)) - mq / ls ^ 2 := by
  field_simp
  ring

/-- The van der Waals pressure written in the partial densities rr(1 − xs) and rr·xs equals kT/(v − b) − a/v², with v = 1/rr, b = (1 − xs)B1 + xs·B2 and a = (1 − xs)²A1 + 2xs(1 − xs)A12 + xs²A2. -/
theorem pressure_in_partial_densities_eq_one_fluid_form (rr B1 B2 xs th A1 A2 A12 Px : ℝ) (hrr : 0 < rr) (hB1 : 0 < B1) (hB2 : 0 < B2)
    (hxs : 0 < xs) (hth : 0 < th) (hA1 : 0 < A1) (hA2 : 0 < A2) (hA12 : 0 < A12)
    (hne : 1 / rr - (1 - xs) * B1 - xs * B2 ≠ 0)
    (hne1 : 1 - rr * (1 - xs) * B1 - rr * xs * B2 ≠ 0)
    (ePx : Px = th / (1 / rr - (1 - xs) * B1 - xs * B2) - ((1 - xs) ^ 2 * A1 + 2 * xs * (1 - xs) * A12 + xs ^ 2 * A2) * rr ^ 2) :
    (rr * (1 - xs) + rr * xs) * th / (1 - rr * (1 - xs) * B1 - rr * xs * B2) - (A1 * (rr * (1 - xs)) ^ 2 + 2 * A12 * (rr * (1 - xs)) * (rr * xs) + A2 * (rr * xs) ^ 2) = Px := by
  subst ePx
  field_simp
  ring

/-- For a solute with the solvent's own parameters (A12 = A1, B2 = B1), the van der Waals expressions give the solvent excess chis·rr·C₁₂ = chis − 1. -/
theorem solvent_excess_of_labelled_solvent_molecule (rr B1 th A1 chis : ℝ) (hrr : 0 < rr) (hB1 : 0 < B1) (hth : 0 < th) (hA1 : 0 < A1)
    (hne : 1 / (1 - rr * B1) ^ 2 - 2 * A1 * rr / th ≠ 0) (hne1 : (1 - rr * B1) ^ 2 ≠ 0)
    (hne2 : 1 - rr * B1 ≠ 0) (echis : chis = 1 / (1 / (1 - rr * B1) ^ 2 - 2 * A1 * rr / th)) :
    1 / (1 / (1 - rr * B1) ^ 2 - 2 * A1 * rr / th) * rr * (2 * A1 / th - (B1 + B1) / (1 - rr * B1) - rr * B1 * B1 / (1 - rr * B1) ^ 2) = chis - 1 := by
  subst echis
  grind

/-- On the pure solvent's isotherm kT = 8·A1/(27·B1), the derivative of the pressure with respect to the volume per molecule vanishes at w = 3·B1. -/
theorem critical_isotherm_slope_vanishes_at_critical_volume (B1 A1 : ℝ) (hB1 : 0 < B1) (hA1 : 0 < A1) (hne : 3 * B1 - B1 ≠ 0) :
    deriv (fun w ↦ 8 * A1 / (27 * B1) / (w - B1) - A1 / w ^ 2) (3 * B1) = 0 := by
  have hder : HasDerivAt (fun w ↦ 8 * A1 / (27 * B1) / (w - B1) - A1 / w ^ 2) _ (3 * B1) :=
    ((hasDerivAt_const _ (8 * A1 / (27 * B1))).fun_div ((hasDerivAt_id' _).sub_const B1) (by positivity)).fun_sub ((hasDerivAt_const _ A1).fun_div ((hasDerivAt_id' _).fun_pow 2) (by positivity))
  rw [hder.deriv]
  field_simp
  ring

/-- At kT_c = 8·A1/(27·B1) and volume per molecule 3·B1, the pure solvent's pressure is P_c = A1/(27·B1²). -/
theorem solvent_critical_pressure (B1 A1 : ℝ) (hB1 : 0 < B1) (hA1 : 0 < A1) (hne : 3 * B1 - B1 ≠ 0) :
    8 * A1 / (27 * B1) / (3 * B1 - B1) - A1 / (3 * B1) ^ 2 = A1 / (27 * B1 ^ 2) := by
  ring

/-- At the critical density 1/(3·B1) and temperature ta·T_c, the van der Waals expression for A equals P_c[2·ta(sg − 1) + 6(1 − lg)]. -/
theorem pressure_composition_derivative_on_critical_isochore (B1 A1 ta sg lg : ℝ) (hB1 : 0 < B1) (hA1 : 0 < A1) (hta : 0 < ta) (hsg : 0 < sg)
    (hlg : 0 < lg) (hne : (1 / (1 / (3 * B1)) - B1) ^ 2 ≠ 0) :
    8 * A1 * ta / (27 * B1) * (sg * B1 - B1) / (1 / (1 / (3 * B1)) - B1) ^ 2 - 2 * (lg * A1 - A1) * (1 / (3 * B1)) ^ 2 = A1 / (27 * B1 ^ 2) * (2 * ta * (sg - 1) + 6 * (1 - lg)) := by
  field_simp
  ring

/-- At the critical density 1/(3·B1) and temperature ta·T_c, the density times the van der Waals expression for C₁₂ equals 9·lg/(4·ta) − 1/2 − 3·sg/4. -/
theorem direct_correlation_integral_on_critical_isochore (B1 A1 ta sg lg : ℝ) (hB1 : 0 < B1) (hA1 : 0 < A1) (hta : 0 < ta) (hsg : 0 < sg)
    (hlg : 0 < lg) (hne : 1 - 1 / (3 * B1) * B1 ≠ 0) (hne1 : (1 - 1 / (3 * B1) * B1) ^ 2 ≠ 0) :
    1 / (3 * B1) * (2 * (lg * A1) / (8 * A1 * ta / (27 * B1)) - (B1 + sg * B1) / (1 - 1 / (3 * B1) * B1) - 1 / (3 * B1) * B1 * (sg * B1) / (1 - 1 / (3 * B1) * B1) ^ 2) = 9 * lg / (4 * ta) - 1 / 2 - 3 * sg / 4 := by
  field_simp
  ring

/-- The reduced Krichevskii parameter A_c/P_c = 4 + 2·sg − 6·lg is zero at lg = (2 + sg)/3. -/
theorem krichevskii_parameter_vanishes_at_partial_volume_threshold (sg : ℝ) (hsg : 0 < sg) :
    4 + 2 * sg - 6 * ((2 + sg) / 3) = 0 := by
  ring

/-- At lg = (2 + 3·sg)/9, the reduced Krichevskii parameter A_c/P_c = 4 + 2·sg − 6·lg equals 8/3, the model's value of ρ_c·kT_c/P_c. -/
theorem reduced_krichevskii_parameter_eq_eight_thirds_at_excess_threshold (sg : ℝ) (hsg : 0 < sg) :
    4 + 2 * sg - 6 * ((2 + 3 * sg) / 9) = 8 / 3 := by
  ring

end ADiluteSoluteNearTheCritical
